import Mathlib

/-!
# Dose share of a minimum-move linewidth correction at weak and strong cost coupling

In a scanner exposure, a dose move v_E and a focus move v_f correct a linewidth residual r (target minus prediction) in the linear model a·v_E + b·v_f = r. Here a and b are the linewidth changes per unit dose and per unit focus. The minimum-move update minimises the cost vᵀWv of v = (v_E, v_f), with no bounds active. W⁻¹ has diagonal entries s_E², s_f² and off-diagonal entries k·s_E·s_f, where s_E and s_f are the move scales and k is the coupling, |k| < 1. With the gain ratio q = b·s_f/(a·s_E), the share of the correction carried by dose is a·v_E/r = (1 + kq)/(1 + 2kq + q²). This formula is taken as given and differentiated with respect to k at fixed q.
-/

open Real

namespace DoseShareOfAMinimumMove

/-- For a fixed gain ratio q > 0, the derivative of the dose share with respect to the coupling k at k = 0 (uncoupled costs) is −q(1 − q²)/(1 + q²)². -/
theorem dose_share_coupling_derivative_at_zero_coupling (q : ℝ) (hq : 0 < q) (hne : 1 + 2 * 0 * q + q ^ 2 ≠ 0) :
    deriv (fun k ↦ (1 + k * q) / (1 + 2 * k * q + q ^ 2)) 0 = (-q) * (1 - q ^ 2) / (1 + q ^ 2) ^ 2 := by
  have hder : HasDerivAt (fun k ↦ (1 + k * q) / (1 + 2 * k * q + q ^ 2)) _ 0 :=
    (((hasDerivAt_id' _).mul_const q).const_add 1).fun_div (((((hasDerivAt_id' _).const_mul 2).mul_const q).const_add 1).add_const (q ^ 2)) (by positivity)
  rw [hder.deriv]
  ring

/-- For a fixed gain ratio q > 0, the derivative of the dose share formula with respect to the coupling k at the strong-coupling endpoint k = 1 is −q(1 − q)/(1 + q)³. -/
theorem dose_share_coupling_derivative_at_full_coupling (q : ℝ) (hq : 0 < q) :
    deriv (fun k ↦ (1 + k * q) / (1 + 2 * k * q + q ^ 2)) 1 = (-q) * (1 - q) / (1 + q) ^ 3 := by
  have hder : HasDerivAt (fun k ↦ (1 + k * q) / (1 + 2 * k * q + q ^ 2)) _ 1 :=
    (((hasDerivAt_id' _).mul_const q).const_add 1).fun_div (((((hasDerivAt_id' _).const_mul 2).mul_const q).const_add 1).add_const (q ^ 2)) (by positivity)
  rw [hder.deriv]
  field_simp
  ring

end DoseShareOfAMinimumMove
